import Mathlib

/-!
# Ratcheting of a metal film under steady shear and thermal cycling: flow direction and shakedown boundary

A bonded metal film follows its substrate's in-plane thermal strain and carries a constant shear stress σ₁₃ = ta while its temperature cycles over a range ΔT. It obeys von Mises yielding with associated flow, without hardening or creep. Its normal stresses are σ₁₁ = σ₂₂ = sg and σ₃₃ = 0. The squared von Mises stress is F = [(σ₁₁−σ₂₂)² + (σ₂₂−σ₃₃)² + (σ₃₃−σ₁₁)²]/2 + 3·ta²; p1 and p3 stand for σ₁₁ and σ₃₃ as differentiation variables.

Ysy is the uniaxial yield strength, Msy the biaxial modulus E/(1−ν), and bb = √3·ta/Ysy the dimensionless shear load. The thermal load is θ = Msy·|Δα·ΔT|/(2·Ysy), with Δα the film's expansion coefficient minus the substrate's. The engineering shear strain gained per periodic cycle is taken as given: (8√3·Ysy/Msy)·bb·[θ/√(1−bb²) − 1] for θ² + bb² ≥ 1. For smaller loads the cycles become elastic (shakedown).
-/

open Real

namespace RatchetingOfAMetalFilmUnder

/-- At positive equibiaxial stress sg, positive shear stress ta and σ₃₃ = 0, the ratio of ∂F/∂σ₃₃ to ∂F/∂σ₁₁ (assumed nonzero) is −2. Under associated flow, this is the ratio of the through-thickness to the in-plane plastic strain increment. -/
theorem von_mises_normal_to_in_plane_derivative_ratio_eq_neg_two (sg ta : ℝ) (hsg : 0 < sg) (hta : 0 < ta)
    (hne : deriv (fun p1 ↦ ((p1 - sg) ^ 2 + (sg - 0) ^ 2 + (0 - p1) ^ 2) / 2 + 3 * ta ^ 2) sg ≠ 0) :
    deriv (fun p3 ↦ ((sg - sg) ^ 2 + (sg - p3) ^ 2 + (p3 - sg) ^ 2) / 2 + 3 * ta ^ 2) 0 / deriv (fun p1 ↦ ((p1 - sg) ^ 2 + (sg - 0) ^ 2 + (0 - p1) ^ 2) / 2 + 3 * ta ^ 2) sg = -2 := by
  have hder1 : HasDerivAt (fun p3 ↦ ((sg - sg) ^ 2 + (sg - p3) ^ 2 + (p3 - sg) ^ 2) / 2 + 3 * ta ^ 2) _ 0 :=
    ((((((hasDerivAt_id' _).const_sub sg).fun_pow 2).const_add ((sg - sg) ^ 2)).fun_add (((hasDerivAt_id' _).sub_const sg).fun_pow 2)).div_const 2).add_const (3 * ta ^ 2)
  have hder2 : HasDerivAt (fun p1 ↦ ((p1 - sg) ^ 2 + (sg - 0) ^ 2 + (0 - p1) ^ 2) / 2 + 3 * ta ^ 2) _ sg :=
    ((((((hasDerivAt_id' _).sub_const sg).fun_pow 2).add_const ((sg - 0) ^ 2)).fun_add (((hasDerivAt_id' _).const_sub 0).fun_pow 2)).div_const 2).add_const (3 * ta ^ 2)
  rw [hder1.deriv, hder2.deriv]
  grind

/-- For positive yield strength and biaxial modulus and a shear load 0 < bb < 1, the expression for the shear strain per cycle is zero on the shakedown boundary θ = √(1−bb²). -/
theorem shear_per_cycle_vanishes_on_shakedown_boundary (Ysy Msy bb : ℝ) (hYsy : 0 < Ysy) (hMsy : 0 < Msy) (hbb : 0 < bb)
    (hne : √(1 - bb ^ 2) ≠ 0) :
    8 * √3 * Ysy / Msy * bb * (√(1 - bb ^ 2) / √(1 - bb ^ 2) - 1) = 0 := by
  field_simp
  ring

end RatchetingOfAMetalFilmUnder
